import Mathlib

/-!
# Carrier profile in the drift region of a forward-biased diode

A drift region extends from a p⁺ emitter at x = −d to an n⁺ emitter at x = d. It is steady, one-dimensional, neutral and in high injection, so electrons and holes share the density n, with spatial mean n̄. The mobilities μₙ, μₚ and lifetime τ are constant, the Einstein relation holds with thermal voltage V_T, and the emitters are ideal.

The ohmic drop involves the mean of 1/n. The symbol y is the relative deviation n/n̄ − 1, so n̄/n = 1/(1 + y).

With ambipolar diffusivity Dₐ = 2V_T μₙμₚ/(μₙ + μₚ) and diffusion length Lₐ = √(Dₐτ), u = x/Lₐ is the scaled position and a = d/Lₐ the scaled half-width. B = (μₙ − μₚ)/(μₙ + μₚ) is the mobility asymmetry. The density profile is n/n̄ = a(cosh u/sinh a − B sinh u/cosh a).
-/

open Real

namespace CarrierProfileInTheDriftRegion

/-- Where the density exceeds its mean (y > 0), the ratio n̄/n = 1/(1 + y) equals 1 − y plus the remainder y²/(1 + y). -/
theorem inverse_density_ratio_eq_linear_part_add_remainder (y : ℝ) (hy : 0 < y) :
    1 / (1 + y) = 1 - y + y ^ 2 / (1 + y) := by
  field_simp
  ring

/-- For a > 0 and B > 0, the derivative of the normalized density profile n/n̄ with respect to u equals a(1 − B) at the n⁺ emitter, u = a. -/
theorem density_profile_slope_at_n_emitter (a B : ℝ) (ha : 0 < a) (hB : 0 < B) :
    deriv (fun u ↦ a * (cosh u / sinh a - B * sinh u / cosh a)) a = a * (1 - B) := by
  have hder : HasDerivAt (fun u ↦ a * (cosh u / sinh a - B * sinh u / cosh a)) _ a :=
    (((hasDerivAt_id' _).cosh.div_const (sinh a)).fun_sub (((hasDerivAt_id' _).sinh.const_mul B).div_const (cosh a))).const_mul a
  rw [hder.deriv]
  field_simp

end CarrierProfileInTheDriftRegion
